import Mathlib

/-!
# Bending and stiffness of a crab-leg flexure

A crab-leg flexure is an L-shaped beam: a shin of length b runs from the anchor to a rigid corner, and a thigh of length a runs on to a shuttle. The shuttle moves by d along the thigh, away from the corner, without rotating. Slopes are small, and only bending strain counts.

ph is the angle by which the corner turns, equal to the shin's slope there, and s is the distance from the corner along the thigh. Thigh deflection is positive in the direction from anchor to corner.

q = I_b·a/(I_a·b) is the thigh's bending compliance divided by the shin's, with Young's modulus E and second moments of area I_a (thigh) and I_b (shin). The leg's stiffness is (3·E·I_b/b³)·(4 + q)/(1 + q) if the shuttle is held against sideways motion, and (12·E·I_b/b³)·(1 + q)/(1 + 4q) if it is free to move sideways.
-/

open Real

namespace BendingAndStiffnessOfACrab

/-- At y = b, the corner, the shin's deflection curve (3d − ph·b)·y²/b² − (2d − ph·b)·y³/b³ has the value d. -/
theorem shin_deflection_at_corner (b d ph : ℝ) (hb : 0 < b) (hd : 0 < d) (hph : 0 < ph) :
    (3 * d - ph * b) * b ^ 2 / b ^ 2 - (2 * d - ph * b) * b ^ 3 / b ^ 3 = d := by
  field_simp
  ring

/-- If the shuttle is held against sideways motion, the thigh's deflection is −ph·s·(1 − s/a)². The derivative of this curve with respect to s is −ph·(1 − s/a)·(1 − 3s/a). -/
theorem deriv_thigh_deflection_sideways_held (a ph s : ℝ) (ha : 0 < a) (hph : 0 < ph) (hs : 0 < s) :
    deriv (fun s ↦ (-ph) * s * (1 - s / a) ^ 2) s = (-ph) * (1 - s / a) * (1 - 3 * s / a) := by
  have hder : HasDerivAt (fun s ↦ (-ph) * s * (1 - s / a) ^ 2) _ s :=
    ((hasDerivAt_id' _).const_mul (-ph)).fun_mul ((((hasDerivAt_id' _).div_const a).const_sub 1).fun_pow 2)
  rw [hder.deriv]
  ring

/-- The factor (4 + q)/(1 + q) in the stiffness of the leg with the shuttle held against sideways motion has the derivative −3/(1 + q)² with respect to q. -/
theorem deriv_stiffness_factor_sideways_held (q : ℝ) (hq : 0 < q) :
    deriv (fun q ↦ (4 + q) / (1 + q)) q = (-3) / (1 + q) ^ 2 := by
  have hder : HasDerivAt (fun q ↦ (4 + q) / (1 + q)) _ q :=
    ((hasDerivAt_id' _).const_add 4).fun_div ((hasDerivAt_id' _).const_add 1) (by positivity)
  rw [hder.deriv]
  ring

/-- The stiffness with the shuttle held against sideways motion minus the stiffness with it free, in units of E·I_b/b³ and over the common denominator (1 + q)(1 + 4q), has the numerator 27q. -/
theorem stiffness_difference_numerator (q : ℝ) (hq : 0 < q) :
    3 * (4 + q) * (1 + 4 * q) - 12 * (1 + q) ^ 2 = 27 * q := by
  ring

end BendingAndStiffnessOfACrab
